import Mathlib

/-!
# Roughness transfer from a trench wall to a block copolymer cylinder edge

A cylinder edge in a PS-b-PDMS film, with displacement u(x), follows a long trench wall with displacement g(x), zero mean and correlation s²·exp(−|x−x′|/a). Here s is the wall's rms roughness and a its correlation length. Without thermal noise, the edge minimises ∫dx [κ(u−g)²/2 + τ(du/dx)²/2], with coupling κ and line tension τ. A Fourier component of wavenumber q is then transferred with the factor H = 1/(1+b²q²), where b = √(τ/κ) is the edge's response length. The wall's spectrum is S = 2s²a/(1+a²q²). With Mₙ = ∫dq S·Hⁿ/(2πs²), M₁ is the edge–wall covariance, M₂ the edge variance and 1 − 2M₁ + M₂ the variance of the gap u − g, all in units of s². The relations M₁ = a/(a+b) and M₂ = M₁ + (b/2)·∂M₁/∂b are taken as given. Both a and b are positive.
-/

open Real

namespace RoughnessTransferFromATrenchWall

/-- For a ≠ b and q > 0, the product of the wall spectrum's shape 1/(1+a²q²) and the response 1/(1+b²q²) splits into the partial fractions [a²/(1+a²q²) − b²/(1+b²q²)]/(a² − b²). -/
theorem spectrum_times_response_partial_fractions (a b q : ℝ) (ha : 0 < a) (hb : 0 < b) (hq : 0 < q) (hne : a ^ 2 - b ^ 2 ≠ 0) :
    1 / ((1 + a ^ 2 * q ^ 2) * (1 + b ^ 2 * q ^ 2)) = (a ^ 2 / (1 + a ^ 2 * q ^ 2) - b ^ 2 / (1 + b ^ 2 * q ^ 2)) / (a ^ 2 - b ^ 2) := by
  field_simp
  ring

/-- With M₁ = a/(a+b), the expression M₁ + (b/2)·∂M₁/∂b for the edge variance in units of s², differentiated at fixed a, equals a(2a+b)/(2(a+b)²). -/
theorem edge_variance_fraction_from_covariance (a b : ℝ) (ha : 0 < a) (hb : 0 < b) :
    a / (a + b) + b / 2 * deriv (fun b ↦ a / (a + b)) b = a * (2 * a + b) / (2 * (a + b) ^ 2) := by
  have hder : HasDerivAt (fun b ↦ a / (a + b)) _ b :=
    (hasDerivAt_const _ a).fun_div ((hasDerivAt_id' _).const_add a) (by positivity)
  rw [hder.deriv]
  field_simp
  ring

/-- With M₁ = a/(a+b) and M₂ = a(2a+b)/(2(a+b)²), the expression 1 − 2M₁ + M₂ for the gap variance in units of s² equals b(a+2b)/(2(a+b)²). -/
theorem gap_variance_fraction_closed_form (a b : ℝ) (ha : 0 < a) (hb : 0 < b) :
    1 - 2 * a / (a + b) + a * (2 * a + b) / (2 * (a + b) ^ 2) = b * (a + 2 * b) / (2 * (a + b) ^ 2) := by
  field_simp
  ring

/-- The numerator b(a+2b) of the gap variance minus the numerator a(2a+b) of the edge variance, both in units of s² over the common denominator 2(a+b)², equals 2(b² − a²). -/
theorem gap_minus_edge_variance_numerator (a b : ℝ) (ha : 0 < a) (hb : 0 < b) :
    b * (a + 2 * b) - a * (2 * a + b) = 2 * (b ^ 2 - a ^ 2) := by
  ring

end RoughnessTransferFromATrenchWall
